import Mathlib

/-!
# Long-wavelength screening in the electron gas and its compressibility

Unpolarized electrons of density n, at zero temperature on a rigid neutralizing background, feel a weak static potential energy U cos qx, which induces the density A cos qx. In SI units, g = e²/ε₀ and v = g/q². With K and K₀ the compressibilities with and without interaction, D = n²K, D0 = n²K₀, and g·D0 = q_TF², the squared Thomas–Fermi wave number. U, v, g, q, D and D0 are positive.

Taking the internal energy other than the Hartree term as local, the mean energy density changes to second order by Δ = UA/2 + A²(1/D + v)/4, minimized at A = −DU/(1 + vD). The full response is χ = A/U, the proper response χ̃ = A/(U + vA), and the dielectric function ε = 1/(1 + vχ). The local-field factor G₊ is defined by 1/χ̃ = 1/χ₀ + vG₊, where the free-gas response χ₀ is −D0 at small q.
-/

open Real

namespace LongWavelengthScreeningInTheElectron

/-- For the trial amplitude A = −DU, which omits the potential of the induced charge, the energy density change Δ equals DU²(vD − 1)/4. -/
theorem energy_change_of_unscreened_amplitude (U v D : ℝ) (hU : 0 < U) (hv : 0 < v) (hD : 0 < D) :
    U * ((-D) * U) / 2 + ((-D) * U) ^ 2 * (1 / D + v) / 4 = D * U ^ 2 * (v * D - 1) / 4 := by
  field_simp
  ring

/-- For A = −DU/(1 + vD), the ratio of A to the total potential energy amplitude U + vA, assumed nonzero, is −D = −n²K. -/
theorem proper_response_eq_neg_density_sq_mul_compressibility (U v D : ℝ) (hU : 0 < U) (hv : 0 < v) (hD : 0 < D)
    (hne : U + v * ((-D) * U / (1 + v * D)) ≠ 0) :
    (-D) * U / (1 + v * D) / (U + v * ((-D) * U / (1 + v * D))) = -D := by
  field_simp
  ring

/-- For the full response χ = −D/(1 + vD), with 1 + vχ assumed nonzero, the dielectric function 1/(1 + vχ) equals 1 + vD. -/
theorem dielectric_function_from_full_response (v D : ℝ) (hv : 0 < v) (hD : 0 < D) (hne : 1 + v * ((-D) / (1 + v * D)) ≠ 0) :
    1 / (1 + v * ((-D) / (1 + v * D))) = 1 + v * D := by
  field_simp
  ring

/-- The small-q dielectric function 1 + gD/q² can be written as 1 + (q_TF²/q²)(K/K₀). -/
theorem dielectric_function_in_thomas_fermi_form (D D0 g q : ℝ) (hD : 0 < D) (hD0 : 0 < D0) (hg : 0 < g) (hq : 0 < q) :
    1 + g * D / q ^ 2 = 1 + g * D0 / q ^ 2 * (D / D0) := by
  field_simp

/-- With the small-q values χ̃ = −D and χ₀ = −D0, the local-field factor (1/χ̃ − 1/χ₀)/v equals (1 − K₀/K)q²/q_TF². -/
theorem local_field_factor_from_compressibility_ratio (D D0 g q : ℝ) (hD : 0 < D) (hD0 : 0 < D0) (hg : 0 < g) (hq : 0 < q) :
    ((-1) / D + 1 / D0) / (g / q ^ 2) = (1 - D0 / D) * q ^ 2 / (g * D0) := by
  field_simp
  ring

end LongWavelengthScreeningInTheElectron
